import Mathlib

/-!
# The Boltzmann exponent near the peak in temperature-programmed desorption

In temperature-programmed desorption, such as that of hydrogen recombining on nickel, a surface is heated linearly and empties with rate constant k = ν·exp(−E/(RT)). The prefactor ν and the molar activation energy E are constant, R is the gas constant and T is the temperature. The desorption rate peaks at the temperature Tₚ. Relative to its value kₚ there, the rate constant is k = kₚ·exp(u), with exponent u = E/(RTₚ) − E/(RT).

In the theorems, ep is the ratio RTₚ/E, and p is the reduced distance from the peak, E(T − Tₚ)/(RTₚ²). Hence T = Tₚ(1 + ep·p), 1/ep is E/(RTₚ), and 1/(ep·(1 + ep·p)) is E/(RT). Both ep and p are assumed positive, so T lies above Tₚ. The usual approximation for E ≫ RTₚ replaces u by p.
-/

open Real

namespace TheBoltzmannExponentNearThePeak

/-- For a temperature above the peak, the exponent E/(RTₚ) − E/(RT), written in terms of ep and p, equals p/(1 + ep·p). -/
theorem boltzmann_exponent_in_reduced_temperature (p ep : ℝ) (hp : 0 < p) (hep : 0 < ep) :
    1 / ep - 1 / (ep * (1 + ep * p)) = p / (1 + ep * p) := by
  field_simp
  ring

/-- For a temperature above the peak, the exponent p/(1 + ep·p) is exactly the sum of the linear term p, the first correction −ep·p² and the remainder ep²·p³/(1 + ep·p). -/
theorem boltzmann_exponent_expansion_with_exact_remainder (p ep : ℝ) (hp : 0 < p) (hep : 0 < ep) :
    p / (1 + ep * p) = p - ep * p ^ 2 + ep ^ 2 * p ^ 3 / (1 + ep * p) := by
  field_simp
  ring

end TheBoltzmannExponentNearThePeak
